import Mathlib

/-!
# Response and short-range order in a two-site binary alloy

Two lattice sites are each occupied by an A or a B atom. The pair energy v = V_AA + V_BB − 2V_AB counts only when both sites hold B. The sites are in grand-canonical equilibrium at b = 1/(k_B·T), with potentials u1 and u2 for a B atom on site 1 and site 2. Z2 is the partition function, p1 and p2 are the mean B occupations of the sites, and p12 is the probability that both hold B.

The second theorem concerns equal potentials and mean B occupation c on each site, with y = c(1−c)·b·v. Its premise is the Krivoglaz–Clapp–Moss form: at the two wave vectors of the pair, the short-range order is proportional to 1/(1 + y) and 1/(1 − y), scaled so that its average is 1.
-/

open Real

namespace ResponseAndShortRangeOrderIn

/-- The derivative of the mean B occupation of site 1 with respect to the potential on site 2 equals b times the correlation p12 − p1·p2 of the two occupations. -/
theorem occupation_response_eq_pair_correlation (u1 u2 b v Z2 p1 p12 p2 : ℝ) (hu1 : 0 < u1) (hu2 : 0 < u2) (hb : 0 < b) (hv : 0 < v)
    (eZ2 : Z2 = 1 + exp (b * u1) + exp (b * u2) + exp (b * (u1 + u2 - v)))
    (ep1 : p1 = (exp (b * u1) + exp (b * (u1 + u2 - v))) / Z2)
    (ep12 : p12 = exp (b * (u1 + u2 - v)) / Z2)
    (ep2 : p2 = (exp (b * u2) + exp (b * (u1 + u2 - v))) / Z2) :
    deriv (fun u2 ↦ (exp (b * u1) + exp (b * (u1 + u2 - v))) / (1 + exp (b * u1) + exp (b * u2) + exp (b * (u1 + u2 - v)))) u2 = b * (p12 - p1 * p2) := by
  subst ep2 ep12 ep1 eZ2
  have hder : HasDerivAt (fun u2 ↦ (exp (b * u1) + exp (b * (u1 + u2 - v))) / (1 + exp (b * u1) + exp (b * u2) + exp (b * (u1 + u2 - v)))) _ u2 :=
    (((((hasDerivAt_id' _).const_add u1).sub_const v).const_mul b).exp.const_add (exp (b * u1))).fun_div ((((hasDerivAt_id' _).const_mul b).exp.const_add (1 + exp (b * u1))).fun_add ((((hasDerivAt_id' _).const_add u1).sub_const v).const_mul b).exp) (by positivity)
  rw [hder.deriv]
  field_simp

/-- The difference of the unscaled short-range order at the two wave vectors, divided by its sum, is −y. This ratio is the Warren–Cowley parameter of the pair in the Krivoglaz–Clapp–Moss form. -/
theorem clapp_moss_pair_order_parameter (y : ℝ) (hy : 0 < y) (hne : 1 / (1 + y) + 1 / (1 - y) ≠ 0) (hne1 : 1 - y ≠ 0) :
    (1 / (1 + y) - 1 / (1 - y)) / (1 / (1 + y) + 1 / (1 - y)) = -y := by
  field_simp
  ring

end ResponseAndShortRangeOrderIn
